import Mathlib

/-!
# Edge shear strain of a joint layer and elastic energy of the two plates it connects

A die and a substrate with different thermal expansion are connected by a dense array of joints, treated as a continuous elastic layer that carries only shear. Both plates stay flat, are linear elastic and under uniaxial stress, and carry no axial force at the ends of the array.

Lx is the half-length of the array and hx the height of the layer. ex = (α₂ − α₁)ΔT is the free thermal mismatch strain, with α₁ and α₂ the linear expansion coefficients of die and substrate and ΔT the temperature change from the stress-free state. K1 and K2 are Young's modulus times thickness for die and substrate. kx is the positive root of kx² = (G/hx)(1/K1 + 1/K2), with G the effective shear modulus of the layer. dd is the magnitude of the difference between the elastic strains of the two plates at a given position.
-/

open Real

namespace EdgeShearStrainOfAJoint

/-- The shear strain at the edge of the array, ex·sinh(kx·Lx)/(kx·hx·cosh(kx·Lx)), equals ex·tanh(kx·Lx)/(kx·hx). -/
theorem edge_shear_strain_eq_tanh_form (Lx kx hx ex : ℝ) (hLx : 0 < Lx) (hkx : 0 < kx) (hhx : 0 < hx) (hex : 0 < ex) :
    ex * sinh (kx * Lx) / (kx * hx * cosh (kx * Lx)) = ex * tanh (kx * Lx) / (kx * hx) := by
  rw [Real.tanh_eq_sinh_div_cosh]
  field_simp

/-- When the elastic strains of die and substrate have the magnitudes K2·dd/(K1 + K2) and K1·dd/(K1 + K2), the elastic energy of the two plates per unit area is dd²/(2(1/K1 + 1/K2)). -/
theorem plate_elastic_energy_of_strain_difference (K1 K2 dd : ℝ) (hK1 : 0 < K1) (hK2 : 0 < K2) (hdd : 0 < dd) :
    K1 * (K2 * dd / (K1 + K2)) ^ 2 / 2 + K2 * (K1 * dd / (K1 + K2)) ^ 2 / 2 = dd ^ 2 / (2 * (1 / K1 + 1 / K2)) := by
  field_simp
  ring

end EdgeShearStrainOfAJoint
